import Mathlib

/-!
# Threshold drift from border-trap filling in a pulsed MOSFET

A gate pulse fills initially empty, neutral electron traps of uniform density Nt in the gate dielectric (thickness T, permittivity εox) of an n-channel germanium MOSFET. The capture time at depth x from the channel is b·exp(x/L), with constant time prefactor b and tunnelling length L. With a sharp filling front, a pulse of duration w fills the traps up to depth X = L·log(w/b), where log is the natural logarithm. Traps exchange no electrons with the gate and keep their occupation during readout. Surface potential, semiconductor charge and interface charge at threshold are fixed.

For 0 < X < T, Gauss's law gives the threshold shift (q·Nt/εox)·(T·X − X²/2), with q the elementary charge. The theorems take this formula as given and concern the reduced shift T·X − X²/2, the threshold shift divided by q·Nt/εox. D > 0 is the distance by which the front advances or retreats.
-/

open Real

namespace ThresholdDriftFromBorderTrapFilling

/-- With the front at depth X = L·log(w/b), the pulse duration w times the derivative of the reduced shift with respect to w, that is, its slope against log w, equals L·(T − X). -/
theorem reduced_shift_slope_in_log_pulse_duration (T L w b : ℝ) (hT : 0 < T) (hL : 0 < L) (hw : 0 < w) (hb : 0 < b) :
    w * deriv (fun w ↦ T * L * log (w / b) - (L * log (w / b)) ^ 2 / 2) w = L * (T - L * log (w / b)) := by
  have hder : HasDerivAt (fun w ↦ T * L * log (w / b) - (L * log (w / b)) ^ 2 / 2) _ w :=
    ((((hasDerivAt_id' _).div_const b).log (by positivity)).const_mul (T * L)).fun_sub ((((((hasDerivAt_id' _).div_const b).log (by positivity)).const_mul L).fun_pow 2).div_const 2)
  rw [hder.deriv]
  field_simp
  ring

/-- The linear term T·X exceeds the full reduced shift T·X − X²/2 by the fraction X/(2T − X), provided the denominators are nonzero. -/
theorem relative_excess_of_linear_term_over_full_shift (T X : ℝ) (hT : 0 < T) (hX : 0 < X) (hne : T * X - X ^ 2 / 2 ≠ 0) (hne1 : 2 * T - X ≠ 0) :
    T * X / (T * X - X ^ 2 / 2) - 1 = X / (2 * T - X) := by
  grind

/-- When the filling front advances from depth X to X + D, the reduced shift changes by D·(T − X − D/2). -/
theorem reduced_shift_change_when_front_advances (T X D : ℝ) (hT : 0 < T) (hX : 0 < X) (hD : 0 < D) :
    T * (X + D) - (X + D) ^ 2 / 2 - (T * X - X ^ 2 / 2) = D * (T - X - D / 2) := by
  ring

/-- When the filling front retreats from depth X to X − D, the reduced shift changes by −D·(T − X + D/2). -/
theorem reduced_shift_change_when_front_retreats (T X D : ℝ) (hT : 0 < T) (hX : 0 < X) (hD : 0 < D) :
    T * (X - D) - (X - D) ^ 2 / 2 - (T * X - X ^ 2 / 2) = (-D) * (T - X + D / 2) := by
  ring

end ThresholdDriftFromBorderTrapFilling
